import Mathlib

/-!
# Capacitive disturbance of a floating storage node in a hexagonal array

DRAM storage nodes occupy a hexagonal lattice; site i of row j has coordinates (i + j/2, √3·j/2) in lattice spacings. Each node has constant capacitance cs to a plate at fixed potential pp, and cc to each of its six neighbours. A floating node, the victim, keeps its charge Qsym; its potential is p0, and its neighbours' potentials are p1, …, p6. The coupling ratio is ks = cc/(cs + 6cc). If m neighbours swing by the voltage v and the others are held fixed, the victim shifts by m·ks·v. The tolerance x is the permitted shift as a fraction of v. If instead one whole row swings and all others float, the shift falls from row to row by a factor λ, the smaller root of 2cc·λ² − (cs + 4cc)λ + 2cc = 0, equivalently λ + 1/λ − 2 = cs/(2cc).
-/

open Real

namespace CapacitiveDisturbanceOfAFloatingStorage

/-- For positive i and j, the squared distance from the origin to the site (i, j) is i² + ij + j², in units of the squared lattice spacing. -/
theorem hexagonal_site_squared_distance (i j : ℝ) (hi : 0 < i) (hj : 0 < j) :
    (i + j / 2) ^ 2 + (√3 * j / 2) ^ 2 = i ^ 2 + i * j + j ^ 2 := by
  field_simp
  rw [Real.sq_sqrt (by positivity)]
  ring

/-- The victim's charge, summed over its capacitor to the plate and its six capacitors to the neighbours, equals (cs + 6cc)·p0 − cs·pp − cc·(p1 + … + p6). -/
theorem victim_charge_collected_by_potential (cs cc p0 pp p1 p2 p3 p4 p5 p6 Qsym : ℝ) (hcs : 0 < cs) (hcc : 0 < cc)
    (eQsym : Qsym = cs * (p0 - pp) + cc * (p0 - p1 + (p0 - p2) + (p0 - p3) + (p0 - p4) + (p0 - p5) + (p0 - p6))) :
    Qsym = (cs + 6 * cc) * p0 - cs * pp - cc * (p1 + p2 + p3 + p4 + p5 + p6) := by
  subst eQsym
  ring

/-- The derivative of the victim's charge with respect to its own potential p0, with the plate and neighbour potentials fixed, is the total capacitance cs + 6cc. -/
theorem total_capacitance_of_victim (cs cc p0 pp p1 p2 p3 p4 p5 p6 : ℝ) (hcs : 0 < cs) (hcc : 0 < cc) :
    deriv (fun p0 ↦ cs * (p0 - pp) + cc * (p0 - p1 + (p0 - p2) + (p0 - p3) + (p0 - p4) + (p0 - p5) + (p0 - p6))) p0 = cs + 6 * cc := by
  have hder : HasDerivAt (fun p0 ↦ cs * (p0 - pp) + cc * (p0 - p1 + (p0 - p2) + (p0 - p3) + (p0 - p4) + (p0 - p5) + (p0 - p6))) _ p0 :=
    (((hasDerivAt_id' _).sub_const pp).const_mul cs).fun_add ((((((((hasDerivAt_id' _).sub_const p1).fun_add ((hasDerivAt_id' _).sub_const p2)).fun_add ((hasDerivAt_id' _).sub_const p3)).fun_add ((hasDerivAt_id' _).sub_const p4)).fun_add ((hasDerivAt_id' _).sub_const p5)).fun_add ((hasDerivAt_id' _).sub_const p6)).const_mul cc)
  rw [hder.deriv]
  ring

/-- Minus the derivative of the victim's charge with respect to the neighbour potential p1, divided by its derivative with respect to the victim's own potential p0, equals the coupling ratio ks. -/
theorem coupling_ratio_from_charge_derivatives (cs cc p0 pp p1 p2 p3 p4 p5 p6 ks : ℝ) (hcs : 0 < cs) (hcc : 0 < cc)
    (hne : deriv (fun p0 ↦ cs * (p0 - pp) + cc * (p0 - p1 + (p0 - p2) + (p0 - p3) + (p0 - p4) + (p0 - p5) + (p0 - p6))) p0 ≠ 0)
    (eks : ks = cc / (cs + 6 * cc)) :
    (-deriv (fun p1 ↦ cs * (p0 - pp) + cc * (p0 - p1 + (p0 - p2) + (p0 - p3) + (p0 - p4) + (p0 - p5) + (p0 - p6))) p1) / deriv (fun p0 ↦ cs * (p0 - pp) + cc * (p0 - p1 + (p0 - p2) + (p0 - p3) + (p0 - p4) + (p0 - p5) + (p0 - p6))) p0 = ks := by
  subst eks
  have hder1 : HasDerivAt (fun p1 ↦ cs * (p0 - pp) + cc * (p0 - p1 + (p0 - p2) + (p0 - p3) + (p0 - p4) + (p0 - p5) + (p0 - p6))) _ p1 :=
    ((((((((hasDerivAt_id' _).const_sub p0).add_const (p0 - p2)).add_const (p0 - p3)).add_const (p0 - p4)).add_const (p0 - p5)).add_const (p0 - p6)).const_mul cc).const_add (cs * (p0 - pp))
  have hder2 : HasDerivAt (fun p0 ↦ cs * (p0 - pp) + cc * (p0 - p1 + (p0 - p2) + (p0 - p3) + (p0 - p4) + (p0 - p5) + (p0 - p6))) _ p0 :=
    (((hasDerivAt_id' _).sub_const pp).const_mul cs).fun_add ((((((((hasDerivAt_id' _).sub_const p1).fun_add ((hasDerivAt_id' _).sub_const p2)).fun_add ((hasDerivAt_id' _).sub_const p3)).fun_add ((hasDerivAt_id' _).sub_const p4)).fun_add ((hasDerivAt_id' _).sub_const p5)).fun_add ((hasDerivAt_id' _).sub_const p6)).const_mul cc)
  rw [hder1.deriv, hder2.deriv]
  ring

/-- Six times the coupling ratio equals one minus the plate's share cs/(cs + 6cc) of the total capacitance. -/
theorem six_times_coupling_ratio_eq_one_sub_plate_share (cs cc ks : ℝ) (hcs : 0 < cs) (hcc : 0 < cc) (eks : ks = cc / (cs + 6 * cc)) :
    6 * ks = 1 - cs / (cs + 6 * cc) := by
  subst eks
  field_simp
  ring

/-- With the victim's shift equal to m·ks·v, the charge that leaves its side of the capacitors to the m swinging neighbours equals the charge taken up on its capacitors to the plate and to the 6 − m held neighbours. -/
theorem charge_balance_for_m_swinging_neighbours (cs cc v m ks : ℝ) (hcs : 0 < cs) (hcc : 0 < cc) (hv : 0 < v)
    (eks : ks = cc / (cs + 6 * cc)) :
    m * cc * (v - m * ks * v) = (cs + (6 - m) * cc) * m * ks * v := by
  subst eks
  field_simp
  ring

/-- At the coupling capacitance cc = x·cs/(6(1 − x)), the victim's relative shift 6cc/(cs + 6cc) for six swinging neighbours equals the tolerance x, provided the denominators are nonzero. -/
theorem six_neighbour_shift_eq_tolerance_at_limiting_coupling (cs x : ℝ) (hcs : 0 < cs) (hx : 0 < x) (hne : cs + 6 * (x * cs / (6 * (1 - x))) ≠ 0)
    (hne1 : 6 * (1 - x) ≠ 0) :
    6 * (x * cs / (6 * (1 - x)) / (cs + 6 * (x * cs / (6 * (1 - x))))) = x := by
  grind

/-- The discriminant (cs + 4cc)² − 16cc² of the quadratic for the row-to-row factor λ equals cs·(cs + 8cc). -/
theorem row_decay_quadratic_discriminant (cs cc : ℝ) (hcs : 0 < cs) (hcc : 0 < cc) :
    (cs + 4 * cc) ^ 2 - 16 * cc ^ 2 = cs * (cs + 8 * cc) := by
  ring

/-- The expression λ + 1/λ − 2 from the equation for the row-to-row factor, evaluated at a positive tolerance x, equals (1 − x)²/x. -/
theorem row_decay_expression_at_tolerance (x : ℝ) (hx : 0 < x) :
    x + 1 / x - 2 = (1 - x) ^ 2 / x := by
  field_simp
  ring

end CapacitiveDisturbanceOfAFloatingStorage
